import Mathlib

/-!
# Inversion charge of a MOS structure and its tangent at pinch-off

A MOS structure has a uniformly doped p-type body, a charge-sheet inversion layer and, per area, the depletion charge −g·C_ox·√s, where C_ox is the oxide capacitance per area. The surface potential s is measured from the neutral bulk, and g is the body-effect coefficient. Pp is the value of s at which the inversion charge vanishes for the given gate–bulk voltage. For s ≤ Pp, charge balance gives the magnitude of the inversion charge per area divided by C_ox as q = Pp − s + g·(√Pp − √s). The slope factor is nn = 1 + g/(2√Pp), and the tangent to q at s = Pp is nn·(Pp − s). The shortfall of this tangent relative to q is, to leading order in Pp − s, pre·(Pp − s), with pre = (nn − 1)/(4·nn·Pp).
-/

open Real

namespace InversionChargeOfAMosStructure

/-- The magnitude of the inversion charge divided by the oxide capacitance, q, equals Pp − s times the factor 1 + g/(√Pp + √s). -/
theorem inversion_charge_magnitude_secant_form (Pp s g q : ℝ) (hPp : 0 < Pp) (hs : 0 < s) (hg : 0 < g)
    (eq : q = Pp - s + g * (√Pp - √s)) :
    q = (Pp - s) * (1 + g / (√Pp + √s)) := by
  subst eq
  grind

/-- The derivative, with respect to the surface potential s, of the expression for the inversion charge magnitude over the oxide capacitance is −nn at s = Pp. -/
theorem deriv_inversion_charge_magnitude_at_pinch_off (Pp g nn : ℝ) (hPp : 0 < Pp) (hg : 0 < g) (enn : nn = 1 + g / (2 * √Pp)) :
    deriv (fun s ↦ Pp - s + g * (√Pp - √s)) Pp = -nn := by
  subst enn
  have hder : HasDerivAt (fun s ↦ Pp - s + g * (√Pp - √s)) _ Pp :=
    ((hasDerivAt_id' _).const_sub Pp).fun_add ((((hasDerivAt_id' _).sqrt (by positivity)).const_sub (√Pp)).const_mul g)
  rw [hder.deriv]
  ring

/-- The inversion charge magnitude over the oxide capacitance, q, exceeds its tangent nn·(Pp − s) by g·(√Pp − √s)²/(2√Pp). -/
theorem inversion_charge_magnitude_sub_tangent (Pp s g nn q : ℝ) (hPp : 0 < Pp) (hs : 0 < s) (hg : 0 < g) (enn : nn = 1 + g / (2 * √Pp))
    (eq : q = Pp - s + g * (√Pp - √s)) :
    q - nn * (Pp - s) = g * (√Pp - √s) ^ 2 / (2 * √Pp) := by
  subst eq enn
  grind

/-- The coefficient pre of Pp − s in the leading-order relative shortfall of the tangent, expressed through the body-effect coefficient and Pp alone, is g/(4·Pp·(2√Pp + g)). -/
theorem relative_shortfall_coefficient_eq (Pp g nn pre : ℝ) (hPp : 0 < Pp) (hg : 0 < g) (enn : nn = 1 + g / (2 * √Pp))
    (epre : pre = (nn - 1) / (4 * nn * Pp)) :
    pre = g / (4 * Pp * (2 * √Pp + g)) := by
  subst epre enn
  field_simp
  ring

end InversionChargeOfAMosStructure
